import Mathlib

/-!
# Column tilt under a two-sided sweep with deposition during the reversals

Columns grow under an oblique vapour source whose azimuth, seen from the substrate, alternates between +gg and −gg (radians). Each thickness increment advances the column toward the current azimuth with slope tan b, where b is the tilt from the normal on a stationary substrate. Successive half cycles are mirror images, each depositing thickness hs, reversal included. Growth rate R and angular speed ω during reversals are constant; lam = R/ω is the thickness deposited per radian turned. The fraction deposited in motion is f = 2·gg·lam/hs.

For f ≤ 1, the mean slope is tan b times the thickness-averaged cosine of the azimuth, C = cos gg + (2·lam/hs)(sin gg − gg·cos gg). With deposition only at the end positions it would be tt = tan b·cos gg. Deposition in motion raises it by the relative amount ee, giving the mean tilt arctan(tt·(1+ee)).
-/

open Real

namespace ColumnTiltUnderATwoSided

/-- For positive ee and tt, the derivative of the mean tilt arctan(tt·(1+ee)) with respect to the relative slope correction ee, at fixed tt, is tt/(1 + (tt·(1+ee))²). -/
theorem deriv_mean_tilt_wrt_relative_slope_correction (ee tt : ℝ) (hee : 0 < ee) (htt : 0 < tt) :
    deriv (fun ee ↦ arctan (tt * (1 + ee))) ee = tt / (1 + (tt * (1 + ee)) ^ 2) := by
  have hder : HasDerivAt (fun ee ↦ arctan (tt * (1 + ee))) _ ee :=
    (((hasDerivAt_id' _).const_add 1).const_mul tt).arctan
  rw [hder.deriv]
  ring

/-- For positive gg, lam and hs, the derivative of the expression C for the thickness-averaged cosine of the azimuth with respect to the sweep amplitude gg, at fixed lam and hs, is −(1 − f)·sin gg, where f = 2·gg·lam/hs. -/
theorem deriv_mean_azimuth_cosine_wrt_sweep_amplitude (gg lam hs : ℝ) (hgg : 0 < gg) (hlam : 0 < lam) (hhs : 0 < hs) :
    deriv (fun gg ↦ cos gg + 2 * lam / hs * (sin gg - gg * cos gg)) gg = (-(1 - 2 * gg * lam / hs)) * sin gg := by
  have hder : HasDerivAt (fun gg ↦ cos gg + 2 * lam / hs * (sin gg - gg * cos gg)) _ gg :=
    (hasDerivAt_id' _).cos.fun_add (((hasDerivAt_id' _).sin.fun_sub ((hasDerivAt_id' _).fun_mul (hasDerivAt_id' _).cos)).const_mul (2 * lam / hs))
  rw [hder.deriv]
  ring

end ColumnTiltUnderATwoSided
